import Mathlib

/-!
# Two p electrons with J = 0: the single jj configuration and the two-configuration state

Two p electrons move outside a closed core in fixed orbitals. Spin–orbit splitting is kept to order 1/c², and the repulsion takes its nonrelativistic value. Here g = F²/5 > 0, with F² the quadrupole Slater integral, and z > 0 is the spin–orbit parameter, shifting p₁/₂ by −z and p₃/₂ by z/2.

The following expressions are taken as given. Measured from a common reference energy, the J = 0 Hamiltonian in the basis A = (p₁/₂)², B = (p₃/₂)² has diagonal elements −2z and z + g and off-diagonal element √2·g. Its eigenvalues are separated by DD = √(9g² + 6gz + 9z²); the lower is Em = (g − z − DD)/2. In the lower state, B has weight wB = (1 − (g + 3z)/DD)/2 and ¹S₀ has weight wS = (1 − (3g + z)/DD)/2. The J = 1 level lies at −g − z/2. Finally, dlt abbreviates (DD − (g + 3z))/2.
-/

open Real

namespace TwoPElectronsWithJThe

/-- In the lower J = 0 state, the weight of (p₃/₂)² minus the weight of ¹S₀ equals (g − z)/DD. -/
theorem weight_difference_in_lower_state (g z DD wB wS : ℝ) (hg : 0 < g) (hz : 0 < z)
    (eDD : DD = √(9 * g ^ 2 + 6 * g * z + 9 * z ^ 2)) (ewB : wB = (1 - (g + 3 * z) / DD) / 2)
    (ewS : wS = (1 - (3 * g + z) / DD) / 2) :
    wB - wS = (g - z) / DD := by
  subst ewS ewB eDD
  ring

/-- The energy −2z of the single configuration (p₁/₂)² minus the lower eigenvalue Em equals dlt = (DD − (g + 3z))/2. -/
theorem single_configuration_energy_error (g z DD Em dlt : ℝ) (hg : 0 < g) (hz : 0 < z)
    (eDD : DD = √(9 * g ^ 2 + 6 * g * z + 9 * z ^ 2)) (eEm : Em = (g - z - DD) / 2)
    (edlt : dlt = (DD - (g + 3 * z)) / 2) :
    (-2) * z - Em = dlt := by
  subst edlt eEm eDD
  ring

/-- At fixed g, the derivative of the single-configuration error (√(9g² + 6gz + 9z²) − (g + 3z))/2 with respect to the spin–orbit parameter z equals −3 times the weight wB of (p₃/₂)² in the lower state. -/
theorem error_derivative_eq_neg_three_mul_weight (g z DD wB : ℝ) (hg : 0 < g) (hz : 0 < z)
    (eDD : DD = √(9 * g ^ 2 + 6 * g * z + 9 * z ^ 2)) (ewB : wB = (1 - (g + 3 * z) / DD) / 2) :
    deriv (fun z ↦ (√(9 * g ^ 2 + 6 * g * z + 9 * z ^ 2) - (g + 3 * z)) / 2) z = (-3) * wB := by
  subst ewB eDD
  have hder : HasDerivAt (fun z ↦ (√(9 * g ^ 2 + 6 * g * z + 9 * z ^ 2) - (g + 3 * z)) / 2) _ z :=
    ((((((hasDerivAt_id' _).const_mul (6 * g)).const_add (9 * g ^ 2)).fun_add (((hasDerivAt_id' _).fun_pow 2).const_mul 9)).sqrt (by positivity)).fun_sub (((hasDerivAt_id' _).const_mul 3).const_add g)).div_const 2
  rw [hder.deriv]
  ring

/-- The energy −g − z/2 of the J = 1 level minus the lower J = 0 eigenvalue Em equals (DD − 3g)/2. -/
theorem interval_between_j_one_and_lower_j_zero (g z DD Em : ℝ) (hg : 0 < g) (hz : 0 < z)
    (eDD : DD = √(9 * g ^ 2 + 6 * g * z + 9 * z ^ 2)) (eEm : Em = (g - z - DD) / 2) :
    (-g) - z / 2 - Em = (DD - 3 * g) / 2 := by
  subst eEm eDD
  ring

end TwoPElectronsWithJThe
